import Mathlib

/-!
# Screened 1s² function: repulsion potential, energy and Drachman density at the nucleus

Two nonrelativistic electrons move about a fixed point nucleus of charge Z (Hartree atomic units). The singlet trial function has spatial part Φ = φ(r₁)φ(r₂), with φ(r) = (z³/π)^(1/2) exp(−zr), where r is the distance from the nucleus and z > 0 the orbital exponent. Qr is the probability of finding a given electron within radius r. Averaging 1/r₁₂ over electron 2, with r₁ = r, gives the potential v(r) = [1 − (1 + zr) exp(−2zr)]/r. Ez is the mean energy.

The Drachman value d_D estimates half the electron density at the nucleus:
4πd_D = 4Ez⟨1/r₁⟩ − 4⟨V/r₁⟩ − 2Σⱼ⟨∇ⱼΦ|1/r₁|∇ⱼΦ⟩,
where V is the total potential energy. For Φ the three terms, signs included, are 4Ez·z, (12Z − 3)z² and −4z³. These values and the closed forms of v, Qr and Ez are taken as given.
-/

open Real

namespace ScreenedSFunctionRepulsionPotentialEnergy

/-- For r > 0, the derivative of the averaged repulsion potential v with respect to r is −Qr/r², where Qr = 1 − (1 + 2zr + 2z²r²) exp(−2zr) is the probability enclosed within radius r. -/
theorem repulsion_potential_deriv_eq_neg_enclosed_probability_div_r_sq (r z Qr : ℝ) (hr : 0 < r) (hz : 0 < z)
    (eQr : Qr = 1 - (1 + 2 * z * r + 2 * z ^ 2 * r ^ 2) * exp ((-2) * z * r)) :
    deriv (fun r ↦ (1 - (1 + z * r) * exp ((-2) * z * r)) / r) r = (-Qr) / r ^ 2 := by
  subst eQr
  have hder : HasDerivAt (fun r ↦ (1 - (1 + z * r) * exp ((-2) * z * r)) / r) _ r :=
    (((((hasDerivAt_id' _).const_mul z).const_add 1).fun_mul ((hasDerivAt_id' _).const_mul ((-2) * z)).exp).const_sub 1).fun_div (hasDerivAt_id' _) (by positivity)
  rw [hder.deriv]
  ring

/-- At the exponent z = Z − 5/16, the mean energy z² − 2Zz + 5z/8 equals −(Z − 5/16)². -/
theorem mean_energy_at_screened_exponent (Z : ℝ) (hZ : 0 < Z) :
    (Z - 5 / 16) ^ 2 - 2 * Z * (Z - 5 / 16) + 5 * (Z - 5 / 16) / 8 = -(Z - 5 / 16) ^ 2 := by
  ring

/-- With the mean energy Ez = z² − 2Zz + 5z/8, the three terms of the Drachman expression for 4πd_D add up to 4z²(Z − 1/8), for any exponent z > 0. -/
theorem drachman_terms_sum_to_closed_form (z Z Ez : ℝ) (hz : 0 < z) (hZ : 0 < Z) (eEz : Ez = z ^ 2 - 2 * Z * z + 5 * z / 8) :
    4 * Ez * z + (12 * Z - 3) * z ^ 2 - 4 * z ^ 3 = 4 * z ^ 2 * (Z - 1 / 8) := by
  subst eEz
  ring

end ScreenedSFunctionRepulsionPotentialEnergy
